import Mathlib

/-!
# Recombination at interface traps along a forward-biased emitter-base edge

Interface traps lie where the emitter-base junction of an npn transistor meets the oxide. Each trap has one level at midgap and the same capture coefficient c for electrons and holes. Carriers obey Boltzmann statistics in steady state. At the interface, n and p are the electron and hole densities, nn is the intrinsic density, and f is the probability that a trap holds an electron. Capture rates are per trap and divided by c.

For the profile along the interface, the quasi-Fermi levels are flat and separated by qV, with V the forward bias, and the junction field E is uniform. Then w = exp(−qV/(2kT)) and u = qEx/(kT), where x is the position measured from the point of equal densities towards the emitter. Recombination rates in the profile are per interface area and in units of c·Nₜ·nn/(2w), with Nₜ the areal trap density.
-/

open Real

namespace RecombinationAtInterfaceTrapsAlongA

/-- At the trap occupancy f = (n + nn)/(n + p + 2nn), the net capture rates of electrons and holes are equal. -/
theorem electron_capture_eq_hole_capture (n p nn f : ℝ) (hn : 0 < n) (hp : 0 < p) (hnn : 0 < nn)
    (ef : f = (n + nn) / (n + p + 2 * nn)) :
    n * (1 - f) - nn * f = p * f - nn * (1 - f) := by
  subst ef
  field_simp
  ring

/-- At the same occupancy, the net electron capture rate is (np − nn²)/(n + p + 2nn). -/
theorem net_electron_capture_at_steady_occupancy (n p nn f : ℝ) (hn : 0 < n) (hp : 0 < p) (hnn : 0 < nn)
    (ef : f = (n + nn) / (n + p + 2 * nn)) :
    n * (1 - f) - nn * f = (n * p - nn ^ 2) / (n + p + 2 * nn) := by
  subst ef
  field_simp
  ring

/-- The simplified recombination profile 1/cosh u minus the full profile (1 − w²)/(cosh u + w) equals w(1 + w cosh u)/(cosh u (cosh u + w)). -/
theorem strong_bias_profile_sub_full_profile (w u : ℝ) (hw : 0 < w) :
    1 / cosh u - (1 - w ^ 2) / (cosh u + w) = w * (1 + w * cosh u) / (cosh u * (cosh u + w)) := by
  field_simp
  ring

end RecombinationAtInterfaceTrapsAlongA
